import Mathlib

/-!
# Eddy currents in a thin conducting disc: one-mode model

A thin conducting disc of radius a and sheet resistance Rs lies in a uniform magnetic field perpendicular to it, with peak value B and angular frequency w. The induced current is modelled by a single circular pattern, whose surface current density is the total circulating current times 2r/a² at distance r from the axis. The disc then acts as one circuit with resistance 2π·Rs and peak electromotive force w·B·π·a²/2. The absorbed power is averaged over one period, with the field of the induced current neglected.

When that field is included, the circuit also has a self-inductance. There, t is the phase (w times the time), Rm the resistance of the circuit, Xm its reactance (w times the self-inductance), V0 the peak electromotive force and cur the circulating current at phase t.
-/

open Real

namespace EddyCurrentsInAThinConducting

/-- The square of the peak electromotive force w·B·π·a²/2, divided by twice the mode resistance 2π·Rs, equals the absorbed power π·w²·B²·a⁴/(16·Rs). -/
theorem one_mode_power_eq_disc_power_law (w B a Rs : ℝ) (hw : 0 < w) (hB : 0 < B) (ha : 0 < a) (hRs : 0 < Rs) :
    (w * B * π * a ^ 2 / 2) ^ 2 / (2 * 2 * π * Rs) = π * w ^ 2 * B ^ 2 * a ^ 4 / (16 * Rs) := by
  field_simp
  ring

/-- The current V0·(Rm·sin t − Xm·cos t)/(Rm² + Xm²) satisfies the circuit equation with self-inductance: Xm times its derivative with respect to the phase t, plus Rm times the current, equals the electromotive force V0·sin t. -/
theorem steady_current_satisfies_circuit_equation (t Rm Xm V0 cur : ℝ) (ht : 0 < t) (hRm : 0 < Rm) (hXm : 0 < Xm) (hV0 : 0 < V0)
    (ecur : cur = V0 * (Rm * sin t - Xm * cos t) / (Rm ^ 2 + Xm ^ 2)) :
    Xm * deriv (fun t ↦ V0 * (Rm * sin t - Xm * cos t) / (Rm ^ 2 + Xm ^ 2)) t + Rm * cur = V0 * sin t := by
  subst ecur
  have hder : HasDerivAt (fun t ↦ V0 * (Rm * sin t - Xm * cos t) / (Rm ^ 2 + Xm ^ 2)) _ t :=
    ((((hasDerivAt_id' _).sin.const_mul Rm).fun_sub ((hasDerivAt_id' _).cos.const_mul Xm)).const_mul V0).div_const (Rm ^ 2 + Xm ^ 2)
  rw [hder.deriv]
  field_simp
  ring

end EddyCurrentsInAThinConducting
